import Mathlib

/-!
# Stationary points of the lattice thermal conductivity

Phonons of a single speed v carry heat in a crystal at temperature T. The heat capacity per volume is C = AT³, and the conductivity is κ = CvΛ/3. The mean free path Λ obeys 1/Λ = 1/L + exp(−x)/L₀, with boundary length L, Umklapp length L₀ and x = θ/(bT), where θ is the Debye temperature and b a constant. With r = L/L₀, this gives κ = (Av/3)(θ/b)³ L · x⁻³/(1 + r exp(−x)). A stationary point of κ in x, at fixed r, is written x = 3 + y with y > 0, and rp = 3 exp(3 + y)/y is the ratio L/L₀ that puts it there. It is the conductivity peak for y > 1 and a local minimum for y < 1.
-/

open Real

namespace StationaryPointsOfTheLatticeThermal

/-- The derivative of ln κ with respect to x, at fixed lengths L and L₀, is (r exp(−x)(x − 3) − 3)/(x(1 + r exp(−x))). -/
theorem log_deriv_conductivity (x r : ℝ) (hx : 0 < x) (hr : 0 < r) :
    deriv (fun x ↦ log (1 / x ^ 3 / (1 + r * exp (-x)))) x = (r * exp (-x) * (x - 3) - 3) / (x * (1 + r * exp (-x))) := by
  have hder : HasDerivAt (fun x ↦ log (1 / x ^ 3 / (1 + r * exp (-x)))) _ x :=
    (((hasDerivAt_const _ 1).fun_div ((hasDerivAt_id' _).fun_pow 3) (by positivity)).fun_div (((hasDerivAt_id' _).fun_neg.exp.const_mul r).const_add 1) (by positivity)).log (by positivity)
  rw [hder.deriv]
  field_simp
  ring

/-- At the stationary point x = 3 + y, the conductivity in units of (Av/3)(θ/b)³L equals y/(3 + y)⁴. -/
theorem conductivity_at_stationary_point (y rp : ℝ) (hy : 0 < y) (erp : rp = 3 * exp (3 + y) / y) :
    1 / (3 + y) ^ 3 / (1 + rp * exp ((-3) - y)) = y / (3 + y) ^ 4 := by
  subst erp
  simp only [Real.exp_add, Real.exp_sub, Real.exp_neg]
  field_simp
  ring

/-- The logarithm of the ratio L/L₀ that puts the stationary point at x = 3 + y has the derivative (y − 1)/y with respect to y. -/
theorem log_deriv_length_ratio_at_stationary_point (y : ℝ) (hy : 0 < y) :
    deriv (fun y ↦ log (3 * exp (3 + y) / y)) y = (y - 1) / y := by
  have hder : HasDerivAt (fun y ↦ log (3 * exp (3 + y) / y)) _ y :=
    ((((hasDerivAt_id' _).const_add 3).exp.const_mul 3).fun_div (hasDerivAt_id' _) (by positivity)).log (by positivity)
  rw [hder.deriv]
  field_simp

/-- As the stationary point shifts with y, the derivative of the logarithm of its conductivity, in units of (Av/3)(θ/b)³L₀, is 1 − 3/(3 + y) times the derivative of ln(L/L₀). Both derivatives are taken with respect to y. -/
theorem log_deriv_stationary_conductivity_eq_mul_log_deriv_length_ratio (y : ℝ) (hy : 0 < y) :
    deriv (fun y ↦ log (3 * exp (3 + y) / y * y / (3 + y) ^ 4)) y = (1 - 3 / (3 + y)) * deriv (fun y ↦ log (3 * exp (3 + y) / y)) y := by
  have hder1 : HasDerivAt (fun y ↦ log (3 * exp (3 + y) / y * y / (3 + y) ^ 4)) _ y :=
    ((((((hasDerivAt_id' _).const_add 3).exp.const_mul 3).fun_div (hasDerivAt_id' _) (by positivity)).fun_mul (hasDerivAt_id' _)).fun_div (((hasDerivAt_id' _).const_add 3).fun_pow 4) (by positivity)).log (by positivity)
  have hder2 : HasDerivAt (fun y ↦ log (3 * exp (3 + y) / y)) _ y :=
    ((((hasDerivAt_id' _).const_add 3).exp.const_mul 3).fun_div (hasDerivAt_id' _) (by positivity)).log (by positivity)
  rw [hder1.deriv, hder2.deriv]
  field_simp
  ring

end StationaryPointsOfTheLatticeThermal
